import Mathlib

/-!
# Sensitivity of an inferred wafer count to the estimated scatter and linewidth shift

A developer change may shift the photoresist linewidth. A pilot measures one linewidth per wafer in two equal groups, old and new developer. The readings are taken as independent and normal, with a common standard deviation. In the theorems, v is the pooled variance estimate (the squared scatter), and w is the estimated shift, the new group's average minus the old group's. The factor k = z(1 − a/2) + z(1 − b) is a sum of standard normal quantiles for a two-sided test of size a and power 1 − b. Treating the variance as known, neglecting the far tail of the test and inserting the estimates gives 2k²v/w² wafers per group, before rounding up. The theorems give the partial derivatives of the natural logarithm (log) of this count, which carry errors of the estimates into the count to first order. Both assume positive v, w and k.
-/

open Real

namespace SensitivityOfAnInferredWaferCount

/-- At fixed positive shift w and quantile sum k, the derivative of the logarithm of the wafer count 2k²v/w² with respect to the variance estimate v > 0 is 1/v. -/
theorem deriv_log_wafer_count_wrt_variance (v w k : ℝ) (hv : 0 < v) (hw : 0 < w) (hk : 0 < k) :
    deriv (fun v ↦ log (2 * k ^ 2 * v / w ^ 2)) v = 1 / v := by
  have hder : HasDerivAt (fun v ↦ log (2 * k ^ 2 * v / w ^ 2)) _ v :=
    (((hasDerivAt_id' _).const_mul (2 * k ^ 2)).div_const (w ^ 2)).log (by positivity)
  rw [hder.deriv]
  field_simp

/-- At fixed positive variance estimate v and quantile sum k, the derivative of the logarithm of the wafer count 2k²v/w² with respect to the estimated shift w > 0 is −2/w. -/
theorem deriv_log_wafer_count_wrt_shift (v w k : ℝ) (hv : 0 < v) (hw : 0 < w) (hk : 0 < k) :
    deriv (fun w ↦ log (2 * k ^ 2 * v / w ^ 2)) w = (-2) / w := by
  have hder : HasDerivAt (fun w ↦ log (2 * k ^ 2 * v / w ^ 2)) _ w :=
    ((hasDerivAt_const _ (2 * k ^ 2 * v)).fun_div ((hasDerivAt_id' _).fun_pow 2) (by positivity)).log (by positivity)
  rw [hder.deriv]
  field_simp
  ring

end SensitivityOfAnInferredWaferCount
